import Mathlib

/-!
# First derivatives of the cosine of the angle between two directions

Two directions in space are given by unit vectors n and n′. The direction n has polar angle th (θ) and azimuth ph (φ), and n′ has polar angle tp (θ′) and azimuth pp (φ′). The cosine of the angle between them is

x = n·n′ = cos θ cos θ′ + sin θ sin θ′ cos(φ − φ′).

This cosine is the argument of the Legendre polynomial Pₗ in the addition theorem for spherical harmonics. Its derivatives enter through the chain rule when the addition theorem is differentiated to obtain weighted Unsöld sum rules. The theorems compute the partial derivatives of x with respect to θ, θ′ and φ, each with the other three angles held fixed. All four angles are real numbers, assumed positive.
-/

open Real

namespace FirstDerivativesOfTheCosineOf

/-- The derivative of the cosine x with respect to the polar angle θ of the first direction is −sin θ cos θ′ + cos θ sin θ′ cos(φ − φ′). -/
theorem deriv_cos_angle_wrt_first_polar_angle (th tp ph pp : ℝ) (hth : 0 < th) (htp : 0 < tp) (hph : 0 < ph) (hpp : 0 < pp) :
    deriv (fun th ↦ cos th * cos tp + sin th * sin tp * cos (ph - pp)) th = (-sin th) * cos tp + cos th * sin tp * cos (ph - pp) := by
  have hder : HasDerivAt (fun th ↦ cos th * cos tp + sin th * sin tp * cos (ph - pp)) _ th :=
    ((hasDerivAt_id' _).cos.mul_const (cos tp)).fun_add (((hasDerivAt_id' _).sin.mul_const (sin tp)).mul_const (cos (ph - pp)))
  rw [hder.deriv]
  ring

/-- The derivative of the cosine x with respect to the polar angle θ′ of the second direction is −cos θ sin θ′ + sin θ cos θ′ cos(φ − φ′). -/
theorem deriv_cos_angle_wrt_second_polar_angle (th tp ph pp : ℝ) (hth : 0 < th) (htp : 0 < tp) (hph : 0 < ph) (hpp : 0 < pp) :
    deriv (fun tp ↦ cos th * cos tp + sin th * sin tp * cos (ph - pp)) tp = (-cos th) * sin tp + sin th * cos tp * cos (ph - pp) := by
  have hder : HasDerivAt (fun tp ↦ cos th * cos tp + sin th * sin tp * cos (ph - pp)) _ tp :=
    ((hasDerivAt_id' _).cos.const_mul (cos th)).fun_add (((hasDerivAt_id' _).sin.const_mul (sin th)).mul_const (cos (ph - pp)))
  rw [hder.deriv]
  ring

/-- The derivative of the cosine x with respect to the azimuth φ of the first direction is −sin θ sin θ′ sin(φ − φ′). -/
theorem deriv_cos_angle_wrt_first_azimuth (th tp ph pp : ℝ) (hth : 0 < th) (htp : 0 < tp) (hph : 0 < ph) (hpp : 0 < pp) :
    deriv (fun ph ↦ cos th * cos tp + sin th * sin tp * cos (ph - pp)) ph = (-sin th) * sin tp * sin (ph - pp) := by
  have hder : HasDerivAt (fun ph ↦ cos th * cos tp + sin th * sin tp * cos (ph - pp)) _ ph :=
    (((hasDerivAt_id' _).sub_const pp).cos.const_mul (sin th * sin tp)).const_add (cos th * cos tp)
  rw [hder.deriv]
  ring

end FirstDerivativesOfTheCosineOf
